import Mathlib

/-!
# Spin torque on a perpendicular magnet: zero-current density and two-well relaxation

A single-domain magnet with easy axis z is subject to a spin torque and to an isotropic thermal field that does not depend on the torque. u is the cosine of the angle between the magnetization and z. q = b/(αB) is the reduced torque strength, with spin-torque field b, Gilbert damping α and anisotropy field B. As = αγB/(1 + α²), with gyromagnetic ratio γ, and Ds is the anisotropy barrier KV divided by k_B T. A probability density p(u) carries the current J = (1 − u²)[As (u − q) p − (As/(2 Ds)) dp/du]. pst is the unnormalized density exp(Ds (u − q)²).

In the two-well description, a1 is the rate of leaving the well at u = 1, b1 is the rate of return from the well at u = −1, and Pup is the probability of the well at u = 1 at time t, for a magnet that starts there at time 0.
-/

open Real

namespace SpinTorqueOnAPerpendicularMagnet

/-- For the density pst, the drift term As (u − q) pst and the diffusion term (As/(2 Ds)) dpst/du in the bracket of J are equal at every u > 0. -/
theorem drift_balances_diffusion_for_stationary_density (u q As Ds pst : ℝ) (hu : 0 < u) (hq : 0 < q) (hAs : 0 < As) (hDs : 0 < Ds)
    (epst : pst = exp (Ds * (u - q) ^ 2)) :
    As * (u - q) * pst = As / (2 * Ds) * deriv (fun u ↦ exp (Ds * (u - q) ^ 2)) u := by
  subst epst
  have hder : HasDerivAt (fun u ↦ exp (Ds * (u - q) ^ 2)) _ u :=
    ((((hasDerivAt_id' _).sub_const q).fun_pow 2).const_mul Ds).exp
  rw [hder.deriv]
  field_simp
  ring

/-- The probability Pup = (b1 + a1 exp(−(a1 + b1) t))/(a1 + b1) satisfies the two-well rate equation dPup/dt = −a1 Pup + b1 (1 − Pup). -/
theorem upper_well_probability_satisfies_rate_equation (a1 b1 t Pup : ℝ) (ha1 : 0 < a1) (hb1 : 0 < b1) (ht : 0 < t)
    (ePup : Pup = (b1 + a1 * exp ((-(a1 + b1)) * t)) / (a1 + b1)) :
    deriv (fun t ↦ (b1 + a1 * exp ((-(a1 + b1)) * t)) / (a1 + b1)) t = (-a1) * Pup + b1 * (1 - Pup) := by
  subst ePup
  have hder : HasDerivAt (fun t ↦ (b1 + a1 * exp ((-(a1 + b1)) * t)) / (a1 + b1)) _ t :=
    ((((hasDerivAt_id' _).const_mul (-(a1 + b1))).exp.const_mul a1).const_add b1).div_const (a1 + b1)
  rw [hder.deriv]
  field_simp
  ring

end SpinTorqueOnAPerpendicularMagnet
